import Mathlib

/-!
# Average cost per wafer and the life of a polishing pad

A polishing tool processes wafers one after another on a pad that is changed after n wafers, the pad life. Each change has the expected cost Cc. At pad age x, measured in wafers, the expected ageing loss accrues at the rate a·x per wafer, with a constant coefficient a. The kth wafer therefore loses a(k − 1/2), and a life of n wafers loses a·n²/2 in all. Costs add and are not discounted, and costs per wafer that do not depend on the pad are left out. The average cost per wafer is then g(n) = Cc/n + a·n/2. The symbols n1, n2, n3 are the lives of three pads, fixed in advance and possibly unequal. In the theorems, Cc, a and the lives are positive real numbers.
-/

open Real

namespace AverageCostPerWaferAndThe

/-- The derivative of the average cost per wafer g(n) with respect to the pad life n is −Cc/n² + a/2. -/
theorem deriv_average_cost (n a Cc : ℝ) (hn : 0 < n) (ha : 0 < a) (hCc : 0 < Cc) :
    deriv (fun n ↦ Cc / n + a * n / 2) n = (-Cc) / n ^ 2 + a / 2 := by
  have hder : HasDerivAt (fun n ↦ Cc / n + a * n / 2) _ n :=
    ((hasDerivAt_const _ Cc).fun_div (hasDerivAt_id' _) (by positivity)).fun_add (((hasDerivAt_id' _).const_mul a).div_const 2)
  rw [hder.deriv]
  ring

/-- Keeping the pad for one more wafer changes the average cost per wafer by g(n + 1) − g(n) = (a/2)·[1 − (2·Cc/a)/(n(n + 1))]. -/
theorem average_cost_change_for_one_more_wafer (n a Cc : ℝ) (hn : 0 < n) (ha : 0 < a) (hCc : 0 < Cc) :
    Cc / (n + 1) + a * (n + 1) / 2 - Cc / n - a * n / 2 = a / 2 * (1 - 2 * Cc / a / (n * (n + 1))) := by
  field_simp
  ring

/-- The change g(n + 1) − g(n) equals the difference between the next wafer's expected ageing loss a(n + 1/2) and the average cost so far g(n), divided by n + 1. -/
theorem average_cost_change_from_next_wafer_loss (n a Cc : ℝ) (hn : 0 < n) (ha : 0 < a) (hCc : 0 < Cc) :
    Cc / (n + 1) + a * (n + 1) / 2 - Cc / n - a * n / 2 = (a * (n + 1 / 2) - Cc / n - a * n / 2) / (n + 1) := by
  field_simp
  ring

/-- For three pads with lives n1, n2, n3, the total expected cost divided by the total number of wafers equals g(μ) + a·s²/(2μ). Here μ is the mean of the three lives and s² is their mean squared deviation from μ. -/
theorem three_pad_cost_eq_cost_at_mean_life_add_variance_term (a Cc n1 n2 n3 : ℝ) (ha : 0 < a) (hCc : 0 < Cc) (hn1 : 0 < n1) (hn2 : 0 < n2)
    (hn3 : 0 < n3) :
    (3 * Cc + a * (n1 ^ 2 + n2 ^ 2 + n3 ^ 2) / 2) / (n1 + n2 + n3) = Cc / ((n1 + n2 + n3) / 3) + a * ((n1 + n2 + n3) / 3) / 2 + a * (((n1 - (n1 + n2 + n3) / 3) ^ 2 + (n2 - (n1 + n2 + n3) / 3) ^ 2 + (n3 - (n1 + n2 + n3) / 3) ^ 2) / 3) / (2 * ((n1 + n2 + n3) / 3)) := by
  field_simp
  ring

end AverageCostPerWaferAndThe
